import Mathlib

/-!
# Dopant activation kinetics and the thermal budget of an anneal

During an anneal, initially inactive dopant atoms become active by first-order kinetics while diffusing. At constant temperature, t is the time and f the active fraction. In the two rate equations, kk is the activation rate constant; if active atoms revert, rho is the ratio of the reverse rate constant to kk.

In the budget theorem, TT is the absolute temperature and kk is instead the Arrhenius prefactor: the activation rate constant is k = kk·exp(−A/TT) and the diffusion coefficient is D = DD·exp(−B/TT), with prefactor DD. A = E_a/k_B and B = E_d/k_B are the energy barriers for activation and diffusion divided by Boltzmann's constant. Without reversion, reaching a target fraction F takes the time q/k, where q = ln[1/(1 − F)]. The thermal budget, D times this duration, is Θ = D·q/k. All variables are positive.
-/

open Real

namespace DopantActivationKineticsAndTheThermal

/-- The active fraction f = 1 − exp(−kk·t) satisfies the first-order rate equation df/dt = kk·(1 − f). -/
theorem active_fraction_solves_first_order_rate_equation (t kk : ℝ) (ht : 0 < t) (hkk : 0 < kk) :
    deriv (fun t ↦ 1 - exp ((-kk) * t)) t = kk * (1 - (1 - exp ((-kk) * t))) := by
  have hder : HasDerivAt (fun t ↦ 1 - exp ((-kk) * t)) _ t :=
    ((hasDerivAt_id' _).const_mul (-kk)).exp.const_sub 1
  rw [hder.deriv]
  ring

/-- At a fixed target fraction, the logarithm of the thermal budget Θ = D·q/k has the temperature derivative d ln Θ/dTT = −(A − B)/TT². -/
theorem temperature_derivative_of_log_thermal_budget (kk DD q A B TT : ℝ) (hkk : 0 < kk) (hDD : 0 < DD) (hq : 0 < q) (hA : 0 < A) (hB : 0 < B)
    (hTT : 0 < TT) :
    deriv (fun TT ↦ log (DD * exp ((-B) / TT) * q / (kk * exp ((-A) / TT)))) TT = (-(A - B)) / TT ^ 2 := by
  have hder : HasDerivAt (fun TT ↦ log (DD * exp ((-B) / TT) * q / (kk * exp ((-A) / TT)))) _ TT :=
    (((((hasDerivAt_const _ (-B)).fun_div (hasDerivAt_id' _) (by positivity)).exp.const_mul DD).mul_const q).fun_div (((hasDerivAt_const _ (-A)).fun_div (hasDerivAt_id' _) (by positivity)).exp.const_mul kk) (by positivity)).log (by positivity)
  rw [hder.deriv]
  field_simp
  ring

/-- The active fraction f = (1 − exp(−(1 + rho)·kk·t))/(1 + rho) satisfies df/dt = kk·(1 − f) − rho·kk·f, the rate equation with first-order activation and deactivation. -/
theorem active_fraction_solves_rate_equation_with_deactivation (t kk rho : ℝ) (ht : 0 < t) (hkk : 0 < kk) (hrho : 0 < rho) :
    deriv (fun t ↦ (1 - exp ((-(1 + rho)) * kk * t)) / (1 + rho)) t = kk * (1 - (1 - exp ((-(1 + rho)) * kk * t)) / (1 + rho)) - rho * kk * (1 - exp ((-(1 + rho)) * kk * t)) / (1 + rho) := by
  have hder : HasDerivAt (fun t ↦ (1 - exp ((-(1 + rho)) * kk * t)) / (1 + rho)) _ t :=
    (((hasDerivAt_id' _).const_mul ((-(1 + rho)) * kk)).exp.const_sub 1).div_const (1 + rho)
  rw [hder.deriv]
  field_simp
  ring

end DopantActivationKineticsAndTheThermal
